import Mathlib

/-!
# Algebra of the corner correction to Marcatili's rectangular waveguide model

A waveguide has a rectangular core |x|<a, |y|<b of index n₁ and a cladding of index n₂<n₁. With vacuum wavenumber k₀ and K = k₀²(n₁²−n₂²), scalar modes of propagation constant β satisfy Hψ = (β²−k₀²n₂²)ψ, where H = ∂²/∂x² + ∂²/∂y² + K·p·q. Here p and q are the indicators of |x|<a and |y|<b. Marcatili's separable model replaces p·q by p+q−1. Its fundamental mode is X(x)Y(y), the product of two normalised slab modes. Their core fractions are gx = ∫pX²dx and gy = ∫qY²dy. Their normalised propagation constants sx and sy equal (β²−k₀²n₂²)/K, with each slab's own β. The slab equations give ∫X′²dx = K(gx−sx) and ∫Y′²dy = K(gy−sy), which are taken as premises. The theorems are algebraic identities between real numbers.
-/

open Real

namespace AlgebraOfTheCornerCorrectionTo

/-- The corner indicator (1 − p)(1 − q) plus the separable profile p + q − 1 equals the indicator p·q of the rectangular core. -/
theorem corner_indicator_add_separable_profile_eq_core_indicator (p q : ℝ) :
    (1 - p) * (1 - q) + (p + q - 1) = p * q := by
  ring

/-- For the product mode XY, the core term gx·gy minus the gradient terms gx − sx and gy − sy, which is the variational estimate of (β² − k₀²n₂²)/K in the true guide, equals the separable value sx + sy − 1 plus the corner weight (1 − gx)(1 − gy). -/
theorem core_term_sub_gradient_terms_eq_separable_value_add_corner_weight (gx gy sx sy : ℝ) :
    gx * gy - (gx - sx) - (gy - sy) = sx + sy - 1 + (1 - gx) * (1 - gy) := by
  ring

end AlgebraOfTheCornerCorrectionTo
